import Mathlib

/-!
# Biaxial moduli of (001) and (111) cubic films and their strain on a bending substrate

A linearly elastic cubic film is strained equally in all in-plane directions and has a traction-free surface. Its stiffnesses c11, c12, c44 are taken positive; kk = (c11+2·c12)/3 and cp = (c11−c12)/2. In cube axes, u1, u2, u3 are normal strains, tr their sum, and u4, u5, u6 tensor shear strains (half the engineering values). m001 and m111 are the biaxial moduli (in-plane stress over in-plane strain) of (001) and (111) films; rb is out-of-plane over in-plane strain for (111). Their formulas are premises.

The film (thickness tf, mean biaxial modulus mb, elastic in-plane strain efilm, thermal mismatch strain em) is a membrane carrying force per length nf on a much thicker isotropic substrate (thickness ts, biaxial modulus ms) obeying linear plate theory. emid is the substrate's elastic midplane strain, ksym its curvature, positive with the film on the concave side. Tension counts positive.
-/

open Real

namespace BiaxialModuliOfAndCubicFilms

/-- The normal stress along a cube axis given by Hooke's law equals the bulk modulus kk times the volume strain, plus 2·cp times the deviatoric strain u1 − tr/3 along that axis. -/
theorem normal_stress_eq_volume_plus_deviatoric_part (c11 c12 u1 u2 u3 cp kk tr : ℝ) (hc11 : 0 < c11) (hc12 : 0 < c12)
    (ecp : cp = (c11 - c12) / 2) (ekk : kk = (c11 + 2 * c12) / 3) (etr : tr = u1 + u2 + u3) :
    c11 * u1 + c12 * (u2 + u3) = kk * tr + 2 * cp * (u1 - tr / 3) := by
  subst etr ekk ecp
  ring

/-- The elastic energy per volume of a cubic crystal splits into a volume term kk·tr²/2, cp times the sum of the squared deviatoric normal strains, and 2·c44 times the sum of the three squared tensor shear strains. -/
theorem elastic_energy_eq_weighted_sum_of_squares (c11 c12 c44 u1 u2 u3 u4 u5 u6 cp kk tr : ℝ) (hc11 : 0 < c11) (hc12 : 0 < c12)
    (hc44 : 0 < c44) (ecp : cp = (c11 - c12) / 2) (ekk : kk = (c11 + 2 * c12) / 3)
    (etr : tr = u1 + u2 + u3) :
    (c11 * (u1 ^ 2 + u2 ^ 2 + u3 ^ 2) + 2 * c12 * (u1 * u2 + u2 * u3 + u1 * u3)) / 2 + 2 * c44 * (u4 ^ 2 + u5 ^ 2 + u6 ^ 2) = kk * tr ^ 2 / 2 + cp * ((u1 - tr / 3) ^ 2 + (u2 - tr / 3) ^ 2 + (u3 - tr / 3) ^ 2) + c44 * 2 * (u4 ^ 2 + u5 ^ 2 + u6 ^ 2) := by
  subst etr ekk ecp
  ring

/-- The (001) biaxial modulus c11 + c12 − 2·c12²/c11 factors as (c11 − c12)(c11 + 2·c12)/c11. -/
theorem biaxial_modulus_001_factorization (c11 c12 m001 : ℝ) (hc11 : 0 < c11) (hc12 : 0 < c12)
    (em001 : m001 = c11 + c12 - 2 * c12 ^ 2 / c11) :
    m001 = (c11 - c12) * (c11 + 2 * c12) / c11 := by
  subst em001
  field_simp
  ring

/-- In terms of the bulk modulus kk and the shear modulus cp, the (001) biaxial modulus is 18·kk·cp/(3·kk + 4·cp). -/
theorem biaxial_modulus_001_in_bulk_and_shear_moduli (c11 c12 cp kk m001 : ℝ) (hc11 : 0 < c11) (hc12 : 0 < c12) (hne : 3 * kk + 4 * cp ≠ 0)
    (ecp : cp = (c11 - c12) / 2) (ekk : kk = (c11 + 2 * c12) / 3)
    (em001 : m001 = c11 + c12 - 2 * c12 ^ 2 / c11) :
    m001 = 18 * kk * cp / (3 * kk + 4 * cp) := by
  subst em001 ekk ecp
  grind

/-- Given the (111) strain ratio rb = −(6·kk − 4·c44)/(3·kk + 4·c44), the out-of-plane strain minus the in-plane strain, per unit in-plane strain, is rb − 1 = −9·kk/(3·kk + 4·c44). -/
theorem strain_ratio_111_minus_one (c11 c12 c44 kk rb : ℝ) (hc11 : 0 < c11) (hc12 : 0 < c12) (hc44 : 0 < c44)
    (ekk : kk = (c11 + 2 * c12) / 3) (erb : rb = (-(6 * kk - 4 * c44)) / (3 * kk + 4 * c44)) :
    rb - 1 = (-9) * kk / (3 * kk + 4 * c44) := by
  subst erb ekk
  field_simp
  ring

/-- For nonzero m001 and cp, the reciprocal of the (001) biaxial modulus is the sum of a bulk term 2/(9·kk) and a shear term 1/(6·cp). -/
theorem inverse_biaxial_modulus_001_eq_bulk_plus_shear_term (c11 c12 cp kk m001 : ℝ) (hc11 : 0 < c11) (hc12 : 0 < c12) (hne : m001 ≠ 0)
    (hne1 : 6 * cp ≠ 0) (ecp : cp = (c11 - c12) / 2) (ekk : kk = (c11 + 2 * c12) / 3)
    (em001 : m001 = c11 + c12 - 2 * c12 ^ 2 / c11) :
    1 / m001 = 2 / (9 * kk) + 1 / (6 * cp) := by
  subst em001 ekk ecp
  grind

/-- The reciprocal of the (111) biaxial modulus 6·c44·(c11 + 2·c12)/(c11 + 2·c12 + 4·c44) is the sum of a bulk term 2/(9·kk) and a shear term 1/(6·c44). -/
theorem inverse_biaxial_modulus_111_eq_bulk_plus_shear_term (c11 c12 c44 kk m111 : ℝ) (hc11 : 0 < c11) (hc12 : 0 < c12) (hc44 : 0 < c44)
    (ekk : kk = (c11 + 2 * c12) / 3)
    (em111 : m111 = 6 * c44 * (c11 + 2 * c12) / (c11 + 2 * c12 + 4 * c44)) :
    1 / m111 = 2 / (9 * kk) + 1 / (6 * c44) := by
  subst em111 ekk
  field_simp
  ring

/-- For a tensile film force nf, given the midplane strain −nf/(ms·ts) and Stoney's curvature 6·nf/(ms·ts²), the elastic strain emid − ksym·ts/2 of the substrate face under the film equals −4·nf/(ms·ts). -/
theorem substrate_top_face_strain (ms ts nf emid ksym : ℝ) (hms : 0 < ms) (hts : 0 < ts) (hnf : 0 < nf)
    (eemid : emid = (-nf) / (ms * ts)) (eksym : ksym = 6 * nf / (ms * ts ^ 2)) :
    emid - ksym * ts / 2 = (-4) * nf / (ms * ts) := by
  subst eksym eemid
  field_simp
  ring

/-- For a tensile mismatch em, the film strain efilm = em/(1 + η), with η = 4·mb·tf/(ms·ts), equals the mismatch plus the strain −4·mb·tf·efilm/(ms·ts) of the substrate face under the film. -/
theorem reduced_film_strain_eq_mismatch_plus_substrate_strain (ms ts tf mb em efilm : ℝ) (hms : 0 < ms) (hts : 0 < ts) (htf : 0 < tf) (hmb : 0 < mb)
    (hem : 0 < em) (eefilm : efilm = em / (1 + 4 * mb * tf / (ms * ts))) :
    em - 4 * mb * tf * efilm / (ms * ts) = efilm := by
  subst eefilm
  field_simp
  ring

end BiaxialModuliOfAndCubicFilms
